import Mathlib

/-!
# Repeat readings and the estimate of wafer-to-wafer variance

Trench depth is read m times on each of several wafers, with the total number of readings N fixed. Wafer deviations and reading errors are independent and normal, with standard deviations a and b. The wafer variance a² is estimated without truncation as the between-wafer mean square minus the within-wafer mean square, divided by m. To leading order in 1/N, this estimate has the variance V = (2/N)·((m·a² + b²)²/m + b⁴/(m·(m − 1))), which is taken as a premise. The variance factor is f(m) = N·V/(2a⁴). In the theorems m is a real number. The symbol q is the variance ratio b²/a² in variance_factor_completed_square and variance_factor_step, and the ratio of standard deviations b/a in variance_factor_relative_to_optimum.
-/

open Real

namespace RepeatReadingsAndTheEstimateOf

/-- N times the leading-order variance of the estimate equals 2a⁴ times the variance factor m + 2r + r²/(m − 1), where r = b²/a² is the ratio of reading-error variance to wafer variance. -/
theorem scaled_variance_eq_variance_factor (m a b : ℝ) (hm : 0 < m) (ha : 0 < a) (hb : 0 < b) (hne : m * (m - 1) ≠ 0)
    (hne1 : m - 1 ≠ 0) :
    2 * ((m * a ^ 2 + b ^ 2) ^ 2 / m + b ^ 4 / (m * (m - 1))) = 2 * a ^ 4 * (m + 2 * b ^ 2 / a ^ 2 + (b ^ 2 / a ^ 2) ^ 2 / (m - 1)) := by
  field_simp
  ring

/-- The variance factor equals 1 + 4q plus the term (m − 1 − q)²/(m − 1), where q is the variance ratio. -/
theorem variance_factor_completed_square (m q : ℝ) (hm : 0 < m) (hq : 0 < q) (hne : m - 1 ≠ 0) :
    m + 2 * q + q ^ 2 / (m - 1) = 1 + 4 * q + (m - 1 - q) ^ 2 / (m - 1) := by
  field_simp
  ring

/-- Going from m to m + 1 repeats per wafer changes the variance factor by 1 − q²/(m·(m − 1)), where q is the variance ratio. -/
theorem variance_factor_step (m q : ℝ) (hm : 0 < m) (hq : 0 < q) (hne : m - 1 ≠ 0) (hne1 : m * (m - 1) ≠ 0) :
    m + 1 + 2 * q + q ^ 2 / m - (m + 2 * q + q ^ 2 / (m - 1)) = 1 - q ^ 2 / (m * (m - 1)) := by
  field_simp
  ring

/-- For a ratio q of standard deviations, the variance factor at 1 + q repeats, divided by its minimum value 1 + 4q², equals 1 + q·(q − 1)²/(1 + 4q²). -/
theorem variance_factor_relative_to_optimum (q : ℝ) (hq : 0 < q) :
    (1 + q + 2 * q ^ 2 + q ^ 4 / q) / (1 + 4 * q ^ 2) = 1 + q * (q - 1) ^ 2 / (1 + 4 * q ^ 2) := by
  field_simp
  ring

end RepeatReadingsAndTheEstimateOf
